import Mathlib

/-!
# Fluorine flux through a trapping film on silicon

A model fluorocarbon film of fixed thickness H covers silicon. Mobile fluorine diffuses along the depth x with constant coefficient Ds and is bound irreversibly at the rate kₜc per unit volume, with c its concentration and kₜ constant. The concentration is steady, held at cs on the plasma side (x = 0) and at zero at the silicon (x = H). Ls is the trapping length √(Ds/kₜ). H, Ls, Ds and cs are positive.

The continuous film obeys Ds·d²c/dx² = kₜc, with the profile c(x) = cs·sinh((H − x)/Ls)/sinh(H/Ls). A coarse model replaces the film by two links of length H/2 with one trapping site between them. Each link has conductance g = 2·Ds/H, the ratio of the site's trapping coefficient kₜH/2 to g is κ = (H/2)²/Ls², and the flux into the silicon is g·cs/(2 + κ).
-/

open Real

namespace FluorineFluxThroughATrappingFilm

/-- With g = 2·Ds/H and κ = (H/2)²/Ls², the flux g·cs/(2 + κ) of the model with one trapping site equals (Ds·cs/H)/(1 + H²/(8·Ls²)). -/
theorem single_site_flux_in_terms_of_thickness (H Ls Ds cs : ℝ) (hH : 0 < H) (hLs : 0 < Ls) (hDs : 0 < Ds) (hcs : 0 < cs) :
    2 * Ds / H * cs / (2 + (H / 2) ^ 2 / Ls ^ 2) = Ds * cs / H / (1 + H ^ 2 / (8 * Ls ^ 2)) := by
  field_simp
  ring

/-- The concentration profile of the continuous film takes the value cs at the plasma side, x = 0. -/
theorem profile_equals_cs_at_plasma_side (H Ls cs : ℝ) (hH : 0 < H) (hLs : 0 < Ls) (hcs : 0 < cs) :
    cs * sinh ((H - 0) / Ls) / sinh (H / Ls) = cs := by
  field_simp
  ring

/-- Adding the profile's value at x = H to cs leaves cs unchanged; that is, the concentration profile vanishes at the silicon. -/
theorem profile_vanishes_at_silicon (H Ls cs : ℝ) (hH : 0 < H) (hLs : 0 < Ls) (hcs : 0 < cs) :
    cs + cs * sinh ((H - H) / Ls) / sinh (H / Ls) = cs := by
  norm_num

/-- For the profile c(x) = cs·sinh((H − x)/Ls)/sinh(H/Ls), the diffusive flux −Ds·dc/dx at the silicon, x = H, equals Ds·cs/(Ls·sinh(H/Ls)). -/
theorem diffusive_flux_of_profile_at_silicon (H Ls Ds cs : ℝ) (hH : 0 < H) (hLs : 0 < Ls) (hDs : 0 < Ds) (hcs : 0 < cs) :
    (-Ds) * deriv (fun x ↦ cs * sinh ((H - x) / Ls) / sinh (H / Ls)) H = Ds * cs / (Ls * sinh (H / Ls)) := by
  have hder : HasDerivAt (fun x ↦ cs * sinh ((H - x) / Ls) / sinh (H / Ls)) _ H :=
    ((((hasDerivAt_id' _).const_sub H).div_const Ls).sinh.const_mul cs).div_const (sinh (H / Ls))
  rw [hder.deriv]
  simp
  ring

end FluorineFluxThroughATrappingFilm
